import Mathlib

/-!
# Negative weights in the contracted Schrödinger equation for a reduced BCS grain

The contracted Schrödinger equation at energy E is considered for a Hermitian, unit-trace operator ρ that need not be positive. It requires mean energy E and zero energy variance. In a reduced BCS grain, three independent electron promotions, each costing x, give eight eigenstates of energy E₀+mx, with multiplicities 1, 3, 3, 1 for m = 0, 1, 2, 3. Put y = (E₀−E)/x, assumed positive, and Cy = y(y+1)(y+2)(y+3)/6. Take ρ diagonal in these states. Each has weight (−1)ᵐCy/(y+m), called w0, w1, w2 or w3 according to m.

In the last theorem, ρ is general: all nonzero weights lie at energies between E₀ and E₀+W, the negative weights sum to −et, and db = W(√(1+et)−1)/2 is the upper bound on the drop E₀−E.
-/

open Real

namespace NegativeWeightsInTheContractedSchr

/-- For y > 0, the weights of the eight states, counted with multiplicities 1, 3, 3, 1, sum to one. -/
theorem weights_sum_to_one (y Cy w0 w1 w2 w3 : ℝ) (hy : 0 < y) (eCy : Cy = y * (y + 1) * (y + 2) * (y + 3) / 6)
    (ew0 : w0 = Cy / y) (ew1 : w1 = (-Cy) / (y + 1)) (ew2 : w2 = Cy / (y + 2))
    (ew3 : w3 = (-Cy) / (y + 3)) :
    w0 + 3 * w1 + 3 * w2 + w3 = 1 := by
  subst ew3 ew2 ew1 ew0 eCy
  field_simp
  ring

/-- For y > 0, the weighted mean of the number of promotions m over the eight states is −y. -/
theorem mean_promotion_number_eq_neg_y (y Cy w1 w2 w3 : ℝ) (hy : 0 < y) (eCy : Cy = y * (y + 1) * (y + 2) * (y + 3) / 6)
    (ew1 : w1 = (-Cy) / (y + 1)) (ew2 : w2 = Cy / (y + 2)) (ew3 : w3 = (-Cy) / (y + 3)) :
    3 * w1 + 6 * w2 + 3 * w3 = -y := by
  subst ew3 ew2 ew1 eCy
  field_simp
  ring

/-- For y > 0, the weighted mean of m² over the eight states is y². -/
theorem mean_square_promotion_number_eq_y_sq (y Cy w1 w2 w3 : ℝ) (hy : 0 < y) (eCy : Cy = y * (y + 1) * (y + 2) * (y + 3) / 6)
    (ew1 : w1 = (-Cy) / (y + 1)) (ew2 : w2 = Cy / (y + 2)) (ew3 : w3 = (-Cy) / (y + 3)) :
    3 * w1 + 12 * w2 + 9 * w3 = y ^ 2 := by
  subst ew3 ew2 ew1 eCy
  field_simp
  ring

/-- For y > 0, minus the weighted sum of m(3 − m), to which only the states with m = 1 and m = 2 contribute, equals y(3 + y). -/
theorem neg_mean_of_m_times_three_sub_m (y Cy w1 w2 : ℝ) (hy : 0 < y) (eCy : Cy = y * (y + 1) * (y + 2) * (y + 3) / 6)
    (ew1 : w1 = (-Cy) / (y + 1)) (ew2 : w2 = Cy / (y + 2)) :
    -(3 * w1 * 1 * (3 - 1) + 3 * w2 * 2 * (3 - 2)) = y * (3 + y) := by
  subst ew2 ew1 eCy
  field_simp
  ring

/-- For y > 0, the weights of the three states with m = 1 and the one state with m = 3 sum to −y(y + 2)(2y + 5)/3. -/
theorem total_negative_weight (y Cy w1 w3 : ℝ) (hy : 0 < y) (eCy : Cy = y * (y + 1) * (y + 2) * (y + 3) / 6)
    (ew1 : w1 = (-Cy) / (y + 1)) (ew3 : w3 = (-Cy) / (y + 3)) :
    -(3 * w1 + w3) = y * (y + 2) * (2 * y + 5) / 3 := by
  subst ew3 ew1 eCy
  field_simp
  ring

/-- For positive W and et, the value db = W(√(1 + et) − 1)/2 satisfies db(W + db) = et·W²/4. -/
theorem energy_drop_bound_solves_quadratic (W et db : ℝ) (hW : 0 < W) (het : 0 < et) (edb : db = W * (√(1 + et) - 1) / 2) :
    db * (W + db) = et * W ^ 2 / 4 := by
  subst edb
  grind

end NegativeWeightsInTheContractedSchr
